import Mathlib

/-!
# Planarity condition and quartic defect of centrifugal distortion constants

A molecule's rotational Hamiltonian (harmonic potential, quartic terms in first order) contains ΣT_αβJ_α²J_β², summed over ordered pairs of principal axes a, b, c. As, Bs, Cg are the rotational constants A, B, C; Cs is C for a molecule lying in the ab plane. t1, t2, t3, t4 are the distortion components τ_aaaa, τ_bbbb, τ_aabb, τ_abab.

gTab, gTac, gTbc, gTcc are the T_αβ given by Dowling's planarity relations after the unitary transformation exp[is(J_aJ_bJ_c+J_cJ_bJ_a)], to first order in s (ss). rTab, rTac, rTbc, rTcc are the T_αβ of Watson's A reduction (Iʳ representation), whose constants Δ_J, Δ_JK, δ_J, δ_K are yJ, yJK, zJ, zK. These expressions for T_αβ are hypotheses.

rT1, rT2 are the invariants T₁ = T_bc+T_ac+T_ab and T₂ = A·T_bc+B·T_ac+C·T_ab in that reduction. Dsym is the quartic defect 𝒟 = 2[T₂−C·T₁−(A+B)T_cc] written in the reduced constants.
-/

open Real

namespace PlanarityConditionAndQuarticDefectOf

/-- With C = AB/(A+B) and the transformed coefficients given by the Dowling relations, T₂ − C·T₁ = (A+B)·T_cc. This is stated for positive values of A, B, τ_aaaa, τ_bbbb, τ_aabb, τ_abab and s. -/
theorem planarity_condition_on_invariants (As Bs t1 t2 t3 t4 ss Cs gTab gTac gTbc gTcc : ℝ) (hAs : 0 < As) (hBs : 0 < Bs)
    (ht1 : 0 < t1) (ht2 : 0 < t2) (ht3 : 0 < t3) (ht4 : 0 < t4) (hss : 0 < ss)
    (eCs : Cs = As * Bs / (As + Bs)) (egTab : gTab = (t3 + 2 * t4) / 4 + 2 * ss * (As - Bs))
    (egTac : gTac = Cs ^ 2 * (t1 / As ^ 2 + t3 / Bs ^ 2) / 4 + 2 * ss * (Cs - As))
    (egTbc : gTbc = Cs ^ 2 * (t3 / As ^ 2 + t2 / Bs ^ 2) / 4 + 2 * ss * (Bs - Cs))
    (egTcc : gTcc = Cs ^ 4 * (t1 / As ^ 4 + 2 * t3 / (As ^ 2 * Bs ^ 2) + t2 / Bs ^ 4) / 4) :
    As * gTbc + Bs * gTac + Cs * gTab - Cs * (gTbc + gTac + gTab) = (As + Bs) * gTcc := by
  subst egTcc egTbc egTac egTab eCs
  field_simp
  ring

/-- For any positive rotational constants A, B, C, the quartic defect 2[T₂ − C·T₁ − (A+B)T_cc] of the A reduction equals 4CΔ_J − (B−C)Δ_JK − 2(2A+B+C)δ_J + 2(B−C)δ_K. -/
theorem quartic_defect_in_reduced_constants (As Bs Cg yJ yJK zJ zK Dsym rTab rTac rTbc rT1 rT2 rTcc : ℝ) (hAs : 0 < As)
    (hBs : 0 < Bs) (hCg : 0 < Cg)
    (eDsym : Dsym = 4 * Cg * yJ - (Bs - Cg) * yJK - 2 * (2 * As + Bs + Cg) * zJ + 2 * (Bs - Cg) * zK)
    (erTab : rTab = (-yJ) - yJK / 2 - zJ - zK) (erTac : rTac = (-yJ) - yJK / 2 + zJ + zK)
    (erTbc : rTbc = -yJ) (erT1 : rT1 = rTbc + rTac + rTab)
    (erT2 : rT2 = As * rTbc + Bs * rTac + Cg * rTab) (erTcc : rTcc = (-yJ) + 2 * zJ) :
    2 * (rT2 - Cg * rT1 - (As + Bs) * rTcc) = Dsym := by
  subst erTcc erT2 erT1 erTbc erTac erTab eDsym
  ring

end PlanarityConditionAndQuarticDefectOf
